import Mathlib

/-!
# Bitline signal of a DRAM cell after charge sharing

A DRAM cell is read by connecting its storage capacitor to a bitline. The bitline and its reference are precharged to half the supply voltage, and the reference stays there. The cell stores either the full supply voltage (high level) or 0. Charge sharing runs to completion without loss of charge, which gives the final bitline voltage as total charge divided by total capacitance. The signal is the magnitude of the voltage difference between bitline and reference before the sense amplifier fires.

In the theorems, v is the supply voltage, s is the storage capacitance of the cell, and b is the bitline capacitance, including the fixed part from the sense amplifier. All three are positive.
-/

open Real

namespace BitlineSignalOfADramCell

/-- For a stored high level, the final bitline voltage (s·v + b·v/2)/(s + b) exceeds the reference voltage v/2 by (v/2)·s/(s + b). -/
theorem signal_of_stored_high_level (v s b : ℝ) (hv : 0 < v) (hs : 0 < s) (hb : 0 < b) :
    (s * v + b * v / 2) / (s + b) - v / 2 = v / 2 * s / (s + b) := by
  field_simp
  ring

/-- For a stored 0, the final bitline voltage (b·v/2)/(s + b) lies below the reference voltage v/2 by (v/2)·s/(s + b). -/
theorem signal_of_stored_zero (v s b : ℝ) (hv : 0 < v) (hs : 0 < s) (hb : 0 < b) :
    v / 2 - b * v / 2 / (s + b) = v / 2 * s / (s + b) := by
  field_simp
  ring

end BitlineSignalOfADramCell
